import Mathlib

/-!
# Comparison parabolas for the approach to convexity of the effective potential

A scalar field φ in dd > 2 dimensions has an even potential U, flowing with wave number k by the Wetterich equation (local potential approximation, optimised regulator). Assume k²+U″ > 0, U″ non-decreasing in |φ|, and initially U′ ≥ 0 at some positive field; primes are φ-derivatives. With cc = (unit-ball volume)/(2π)^dd, G = cc·k^dd/(k²+U″) tends to max(p²−φ², 0) as k → 0. When p > 0, ±p are the coexistence fields; hh is a field step.

G is compared with parabolas Alo·(ρ−φ²). Here s = ln(k₁/k), with starting scale k₁; ee = cc·k^(dd−2) starts at e1; the amplitude Alo runs from A1 towards A2; ρ starts at r1 and decreases with rate coefficient Kc; z is a constant amplitude.

For dd = 3, the quartic potential −Lam²·φ²/4 + lam·φ⁴/12 at the cutoff k₁ = Lam has the comparison parabola Aq·(rq−φ²).
-/

open Real

namespace ComparisonParabolasForTheApproachTo

/-- The amplitude Alo = A2 − (A2 − A1)·exp(−dd·s) of the comparison parabola satisfies dAlo/ds + dd·Alo = dd·A2. -/
theorem amplitude_derivative_plus_dimension_times_amplitude_is_constant (s dd A1 A2 Alo : ℝ) (hs : 0 < s) (hdd : 0 < dd) (hA1 : 0 < A1) (hA2 : 0 < A2)
    (eAlo : Alo = A2 - (A2 - A1) * exp ((-dd) * s)) :
    deriv (fun s ↦ A2 - (A2 - A1) * exp ((-dd) * s)) s + dd * Alo = dd * A2 := by
  subst eAlo
  have hder : HasDerivAt (fun s ↦ A2 - (A2 - A1) * exp ((-dd) * s)) _ s :=
    (((hasDerivAt_id' _).const_mul (-dd)).exp.const_mul (A2 - A1)).const_sub A2
  rw [hder.deriv]
  ring

/-- With ee = e1·exp(−(dd − 2)·s) and dd ≠ 2, the squared half-width ρ = r1 − Kc·(e1 − ee)/(dd − 2) of the comparison parabola satisfies dρ/ds = −Kc·ee. -/
theorem narrowing_rate_of_comparison_parabola (s Kc r1 e1 dd ee : ℝ) (hs : 0 < s) (hKc : 0 < Kc) (hr1 : 0 < r1) (he1 : 0 < e1)
    (hdd : 0 < dd) (hne : dd - 2 ≠ 0) (eee : ee = e1 * exp ((-(dd - 2)) * s)) :
    deriv (fun s ↦ r1 - Kc * (e1 - e1 * exp ((-(dd - 2)) * s)) / (dd - 2)) s = (-Kc) * ee := by
  subst eee
  have hder : HasDerivAt (fun s ↦ r1 - Kc * (e1 - e1 * exp ((-(dd - 2)) * s)) / (dd - 2)) _ s :=
    ((((((hasDerivAt_id' _).const_mul (-(dd - 2))).exp.const_mul e1).const_sub e1).const_mul Kc).div_const (dd - 2)).const_sub r1
  rw [hder.deriv]
  field_simp

/-- For Aq = 4·cc·lam/Lam and rq = Lam²/(2·lam), half the height of the comparison parabola, Aq·rq/2, equals cc·Lam, which is the value of ee at the cutoff in three dimensions. -/
theorem half_height_of_quartic_comparison_parabola (cc Lam lam Aq rq : ℝ) (hcc : 0 < cc) (hLam : 0 < Lam) (hlam : 0 < lam)
    (eAq : Aq = 4 * cc * lam / Lam) (erq : rq = Lam ^ 2 / (2 * lam)) :
    Aq * rq / 2 = cc * Lam := by
  subst erq eAq
  field_simp
  ring

/-- For r1 > 0, z > 0 and z ≠ 1, the expression r1 − dd²·e1/(8·(dd − 2)·z·(1 − z)), evaluated at dd = 3 and e1 = z·r1/2, equals r1·(1 − 9/(16·(1 − z))). -/
theorem narrowed_squared_half_width_identity_in_three_dimensions (r1 z : ℝ) (hr1 : 0 < r1) (hz : 0 < z) (hne : 8 * (3 - 2) * z * (1 - z) ≠ 0)
    (hne1 : 16 * (1 - z) ≠ 0) :
    r1 - 3 ^ 2 * (z * r1 / 2) / (8 * (3 - 2) * z * (1 - z)) = r1 * (1 - 9 / (16 * (1 - z))) := by
  field_simp
  ring

/-- For positive p and hh, half the limiting parabola, (p² − φ²)/2, takes the value hh·(2p − hh)/2 at the field φ = p − hh. -/
theorem half_of_limiting_parabola_one_step_below_coexistence_field (p hh : ℝ) (hp : 0 < p) (hhh : 0 < hh) :
    (p ^ 2 - (p - hh) ^ 2) / 2 = hh * (2 * p - hh) / 2 := by
  ring

end ComparisonParabolasForTheApproachTo
